import Mathlib

/-!
# Maxwell distribution and pair sums in the kinetic theory of a dilute gas

A dilute gas consists of equal molecules of mass m that collide in pairs. Its local velocity distribution is Maxwellian, and molecular velocities are taken relative to the flow. For the temperature derivative, the gas is at rest and its pressure is uniform, so the number density is proportional to 1/q. Here q = k_B·T/m, with temperature T and Boltzmann constant k_B, and v is the speed of a molecule. Up to an additive constant, the logarithm of the distribution is then −log q − (3/2) log q − v²/(2q).

For two molecules, gx, gy, gz are the components of their mean velocity, and wx, wy, wz are those of their relative velocity, first minus second. The first molecule has the mean velocity plus half the relative velocity, the second the mean velocity minus half of it.
-/

open Real

namespace MaxwellDistributionAndPairSumsIn

/-- At uniform pressure and fixed molecular speed v, the derivative of the logarithm of the Maxwell distribution with respect to q = k_B·T/m is (v²/(2q) − 5/2)/q. -/
theorem deriv_log_maxwell_at_uniform_pressure (v q : ℝ) (hv : 0 < v) (hq : 0 < q) :
    deriv (fun q ↦ (-log q) - 3 / 2 * log q - v ^ 2 / (2 * q)) q = (v ^ 2 / (2 * q) - 5 / 2) / q := by
  have hder : HasDerivAt (fun q ↦ (-log q) - 3 / 2 * log q - v ^ 2 / (2 * q)) _ q :=
    (((hasDerivAt_id' _).log (by positivity)).fun_neg.fun_sub (((hasDerivAt_id' _).log (by positivity)).const_mul (3 / 2))).fun_sub ((hasDerivAt_const _ (v ^ 2)).fun_div ((hasDerivAt_id' _).const_mul 2) (by positivity))
  rw [hder.deriv]
  ring

/-- The product of the x- and z-components of velocity, summed over two molecules, equals twice the corresponding product for the mean velocity plus half that for the relative velocity. -/
theorem pair_sum_velocity_product_xz (gx gz wx wz : ℝ) :
    (gx + wx / 2) * (gz + wz / 2) + (gx - wx / 2) * (gz - wz / 2) = 2 * gx * gz + wx * wz / 2 := by
  ring

/-- The z-component of velocity times the squared speed, summed over two molecules, equals 2·gz times the sum of the squared mean velocity and a quarter of the squared relative velocity, plus wz times the scalar product of the mean and relative velocities. -/
theorem pair_sum_velocity_z_mul_speed_sq (gx gy gz wx wy wz : ℝ) :
    (gz + wz / 2) * ((gx + wx / 2) ^ 2 + (gy + wy / 2) ^ 2 + (gz + wz / 2) ^ 2) + (gz - wz / 2) * ((gx - wx / 2) ^ 2 + (gy - wy / 2) ^ 2 + (gz - wz / 2) ^ 2) = 2 * gz * (gx ^ 2 + gy ^ 2 + gz ^ 2 + (wx ^ 2 + wy ^ 2 + wz ^ 2) / 4) + wz * (gx * wx + gy * wy + gz * wz) := by
  ring

end MaxwellDistributionAndPairSumsIn
